import Mathlib

/-!
# Band-edge and Fermi-level slopes under Fock exchange in a three-site metal–semiconductor model

A hybrid functional replaces a fraction a of semilocal exchange by Fock exchange. Two equivalent sites form a semiconductor bond; a third, with no hopping to them, is the metal. Three electrons at zero temperature fill the bonding level and half-fill the metal level, which lies in the gap; both spins are equally occupied.

Us, Vs and Ums are the Coulomb integrals on a bond site, between the bond sites and on the metal. The semilocal exchange potential is −wss on the bond and −wms on the metal. These five parameters are positive.

svs, scs and sFs are the derivatives with respect to a of the valence edge, conduction edge and Fermi level. Their values are premises: svs = wss − (Us + Vs)/2, scs = wss − (Us − Vs)/2, sFs = wms − Ums/2. Finally, dels is defined as (wms − Ums/2) − (wss − Us/2).
-/

open Real

namespace BandEdgeAndFermiLevelSlopes

/-- The slope of the hole barrier with the exchange fraction, sFs − svs, equals half the Coulomb integral between the bond sites plus dels. -/
theorem hole_barrier_slope_eq_half_intersite_coulomb_add_delta (Us Vs Ums wss wms dels sFs svs : ℝ) (hUs : 0 < Us) (hVs : 0 < Vs) (hUms : 0 < Ums)
    (hwss : 0 < wss) (hwms : 0 < wms) (edels : dels = wms - Ums / 2 - (wss - Us / 2))
    (esFs : sFs = wms - Ums / 2) (esvs : svs = wss - (Us + Vs) / 2) :
    sFs - svs = Vs / 2 + dels := by
  subst esvs esFs edels
  ring

/-- The slope sFs of the Fermi level minus the slope (svs + scs)/2 of the gap centre equals dels. -/
theorem fermi_slope_relative_to_gap_centre_eq_delta (Us Vs Ums wss wms dels sFs scs svs : ℝ) (hUs : 0 < Us) (hVs : 0 < Vs) (hUms : 0 < Ums)
    (hwss : 0 < wss) (hwms : 0 < wms) (edels : dels = wms - Ums / 2 - (wss - Us / 2))
    (esFs : sFs = wms - Ums / 2) (escs : scs = wss - (Us - Vs) / 2)
    (esvs : svs = wss - (Us + Vs) / 2) :
    sFs - (svs + scs) / 2 = dels := by
  subst esvs escs esFs edels
  ring

end BandEdgeAndFermiLevelSlopes
